import Mathlib

/-!
# Image potential in a thin oxide between electrodes with finite screening

A carrier of charge magnitude q rests in an oxide film of thickness dd and permittivity ef, between two unbiased electrodes of permittivity es. The electrodes screen linearly (Thomas–Fermi) with screening length Ls. A potential wave of lateral wavenumber k varies as exp(±k·z) with depth z in the film and decays in the electrode with the constant kap = √(k² + 1/Ls²). A wave of unit amplitude at the interface returns with amplitude −rho.

When Ls and ss = ef·Ls/es are both short compared with 1/k, each electrode acts approximately as a perfect conductor whose surface lies the distance ss behind the real interface. In this approximation the image energy at mid-film is −log 2/(dd + 2·ss), in units of q²/(4π·ef), where log is the natural logarithm.
-/

open Real

namespace ImagePotentialInAThinOxide

/-- The reflection coefficient rho = (es·kap − ef·k)/(es·kap + ef·k) satisfies the continuity condition for the normal displacement at the interface between film and electrode, ef·k·(1 + rho) = es·kap·(1 − rho). -/
theorem reflection_coefficient_satisfies_displacement_continuity (k Ls ef es kap rho : ℝ) (hk : 0 < k) (hLs : 0 < Ls) (hef : 0 < ef) (hes : 0 < es)
    (ekap : kap = √(k ^ 2 + 1 / Ls ^ 2))
    (erho : rho = (es * kap - ef * k) / (es * kap + ef * k)) :
    ef * k * (1 + rho) = es * kap * (1 - rho) := by
  subst erho ekap
  field_simp
  ring

/-- The derivative of the mid-film image energy −log 2/(dd + 2·ss) with respect to the plane shift ss, taken at ss = 0, is 2·log 2/dd², in units of q²/(4π·ef). -/
theorem deriv_midfilm_image_energy_at_zero_plane_shift (dd : ℝ) (hdd : 0 < dd) (hne : dd + 2 * 0 ≠ 0) :
    deriv (fun ss ↦ (-log 2) / (dd + 2 * ss)) 0 = 2 * log 2 / dd ^ 2 := by
  have hder : HasDerivAt (fun ss ↦ (-log 2) / (dd + 2 * ss)) _ 0 :=
    (hasDerivAt_const _ (-log 2)).fun_div (((hasDerivAt_id' _).const_mul 2).const_add dd) (by positivity)
  rw [hder.deriv]
  ring

end ImagePotentialInAThinOxide
